import Mathlib

/-!
# Solvent activity and Gibbs energy of fusion in a dilute melt

A solvent crystal is in equilibrium with its melt at fixed pressure, and solutes dissolve as single atoms in both phases. For one phase with two solutes, m0 is the amount of solvent and m1 and m2 are the amounts of the solutes. The solutes obey Henry's law with constant activity coefficients f1 and f2, referred to the pure solutes in the same phase. The Gibbs energy of mixing is divided by RT, where R is the gas constant and T the fixed temperature.

For the fusion of the pure solvent, th is the temperature, M the melting point and H the molar enthalpy of fusion at M. The molar heat capacity of the liquid minus that of the solid is cp, assumed constant and positive. The Gibbs energy of fusion is that of the liquid minus that of the solid, per mole.
-/

open Real

namespace SolventActivityAndGibbsEnergyOf

/-- The derivative of the Gibbs energy of mixing, divided by RT, with respect to the amount of solvent at fixed amounts of both solutes is the natural logarithm of the solvent's atom fraction. -/
theorem deriv_mixing_gibbs_energy_eq_log_solvent_fraction (m0 m1 m2 f1 f2 : ℝ) (hm0 : 0 < m0) (hm1 : 0 < m1) (hm2 : 0 < m2) (hf1 : 0 < f1)
    (hf2 : 0 < f2) :
    deriv (fun m0 ↦ m0 * log (m0 / (m0 + m1 + m2)) + m1 * log (f1 * m1 / (m0 + m1 + m2)) + m2 * log (f2 * m2 / (m0 + m1 + m2))) m0 = log (m0 / (m0 + m1 + m2)) := by
  have hder : HasDerivAt (fun m0 ↦ m0 * log (m0 / (m0 + m1 + m2)) + m1 * log (f1 * m1 / (m0 + m1 + m2)) + m2 * log (f2 * m2 / (m0 + m1 + m2))) _ m0 :=
    (((hasDerivAt_id' _).fun_mul (((hasDerivAt_id' _).fun_div (((hasDerivAt_id' _).add_const m1).add_const m2) (by positivity)).log (by positivity))).fun_add ((((hasDerivAt_const _ (f1 * m1)).fun_div (((hasDerivAt_id' _).add_const m1).add_const m2) (by positivity)).log (by positivity)).const_mul m1)).fun_add ((((hasDerivAt_const _ (f2 * m2)).fun_div (((hasDerivAt_id' _).add_const m1).add_const m2) (by positivity)).log (by positivity)).const_mul m2)
  rw [hder.deriv]
  field_simp
  ring

/-- At the melting point, the temperature derivative of the Gibbs energy of fusion divided by temperature equals minus the enthalpy of fusion divided by the square of the melting point. -/
theorem deriv_fusion_gibbs_energy_div_temperature_at_melting_point (M H cp : ℝ) (hM : 0 < M) (hH : 0 < H) (hcp : 0 < cp) :
    deriv (fun th ↦ (H * (1 - th / M) + cp * (th - M - th * log (th / M))) / th) M = (-H) / M ^ 2 := by
  have hder : HasDerivAt (fun th ↦ (H * (1 - th / M) + cp * (th - M - th * log (th / M))) / th) _ M :=
    (((((hasDerivAt_id' _).div_const M).const_sub 1).const_mul H).fun_add ((((hasDerivAt_id' _).sub_const M).fun_sub ((hasDerivAt_id' _).fun_mul (((hasDerivAt_id' _).div_const M).log (by positivity)))).const_mul cp)).fun_div (hasDerivAt_id' _) (by positivity)
  rw [hder.deriv]
  field_simp
  ring

end SolventActivityAndGibbsEnergyOf
